import Mathlib

/-!
# Two-electron energy and pair amplitude of the Hubbard dimer

Two electrons of opposite spin occupy two sites with hopping element −t and on-site repulsion U, both t and U positive. With g and u the even and odd site combinations, the spin-up orbital is cos(al) g + sin(al) u and the spin-down orbital is cos(be) g + sin(be) u; the angles al and be are real. Their site coefficients are p1, p2 (spin up) and q1, q2 (spin down). HubT is the hopping energy and HubU the on-site repulsion energy. In the g, u basis, h denotes one-electron, J Coulomb and K exchange integrals.

In holomorphic Hartree–Fock theory an orbital cosθ g + sinθ u may have complex θ. With y = sin²θ, the amplitude m = sin2θ obeys m² = 4y(1 − y). The stationary values y = ½ − t/U (unrestricted pair) and y = ½ + t/U (ionic restricted pair) are taken as given.
-/

open Real

namespace TwoElectronEnergyAndPairAmplitude

/-- The hopping energy plus the on-site repulsion energy, written in the orbital angles, has the form of the two-orbital energy with h_g = −t, h_u = t and J_gg = J_uu = J_gu = K = U/2. -/
theorem hubbard_dimer_energy_in_orbital_angles (t U al be p1 p2 q1 q2 HubT HubU : ℝ) (ht : 0 < t) (hU : 0 < U)
    (ep1 : p1 = (cos al + sin al) / √2) (ep2 : p2 = (cos al - sin al) / √2)
    (eq1 : q1 = (cos be + sin be) / √2) (eq2 : q2 = (cos be - sin be) / √2)
    (eHubT : HubT = (-2) * t * (p1 * p2 + q1 * q2))
    (eHubU : HubU = U * (p1 ^ 2 * q1 ^ 2 + p2 ^ 2 * q2 ^ 2)) :
    HubT + HubU = (-t) * ((cos al) ^ 2 + (cos be) ^ 2) + t * ((sin al) ^ 2 + (sin be) ^ 2) + U / 2 * (cos al) ^ 2 * (cos be) ^ 2 + U / 2 * (sin al) ^ 2 * (sin be) ^ 2 + U / 2 * ((cos al) ^ 2 * (sin be) ^ 2 + (sin al) ^ 2 * (cos be) ^ 2) + 4 * (U / 2) * sin al * cos al * sin be * cos be := by
  subst eHubU eHubT eq2 eq1 ep2 ep1
  grind

/-- For y = ½ − t/U (unrestricted pair), and equally for y = ½ + t/U (ionic restricted pair), the squared amplitude 4y(1 − y) equals 1 − 4t²/U². -/
theorem pair_amplitude_squared (t U : ℝ) (ht : 0 < t) (hU : 0 < U) :
    4 * (1 / 2 - t / U) * (1 / 2 + t / U) = 1 - 4 * t ^ 2 / U ^ 2 := by
  ring

end TwoElectronEnergyAndPairAmplitude
